import Mathlib

/-!
# Thin-interface relations of the Karma–Rappel phase-field model

A solid (φ = 1) grows into its melt (φ = −1) by τφ_t = W²∇²φ + φ − φ³ − λu(1 − φ²)² and u_t = D∇²u + φ_t/2. Here u is the temperature minus the melting temperature, divided by latent heat over heat capacity. For a thin, slowly moving, gently curved layer, the outer temperature extrapolated to the surface φ = 0 is u_i = −d₀κ − βV.

x is the signed distance from that surface into the liquid, divided by W, and phi0 is the flat resting profile at u = 0. ls, Ws, Ds and ts are λ, W, the thermal diffusivity D and τ. Vs is the growth velocity V, and ks is κ, the sum of the principal curvatures. ds and bs are the prescribed d₀ and β; lsol and tsol are the λ and τ chosen for them. a1 and a2 are numerical constants.
-/

open Real

namespace ThinInterfaceRelationsOfTheKarma

/-- The derivative of −√2 ln cosh(x/√2) with respect to x is the resting phase profile −tanh(x/√2). -/
theorem deriv_neg_sqrt_two_mul_log_cosh_eq_resting_profile (x phi0 : ℝ) (ephi0 : phi0 = -tanh (x / √2)) :
    deriv (fun x ↦ (-√2) * log (cosh (x / √2))) x = phi0 := by
  subst ephi0
  have hder : HasDerivAt (fun x ↦ (-√2) * log (cosh (x / √2))) _ x :=
    (((hasDerivAt_id' _).div_const (√2)).cosh.log (by positivity)).const_mul (-√2)
  rw [hder.deriv]
  rw [Real.tanh_eq_sinh_div_cosh]
  field_simp

/-- Dividing the expression −a₁(Wκ + τV/W) + a₁a₂λWV/D for λu_i by λ gives a term proportional to the curvature plus a term proportional to the velocity, −(a₁W/λ)κ − a₁[τ/(λW) − a₂W/D]V. -/
theorem interface_temperature_splits_into_curvature_and_velocity_terms (ls Ws Ds ts Vs ks a1 a2 : ℝ) (hls : 0 < ls) (hWs : 0 < Ws) (hDs : 0 < Ds) (hts : 0 < ts)
    (hVs : 0 < Vs) (hks : 0 < ks) (ea1 : a1 = 5 * √2 / 8) (ea2 : a2 = 47 / 75) :
    ((-a1) * (Ws * ks + ts * Vs / Ws) + a1 * a2 * ls * Ws * Vs / Ds) / ls = (-a1) * Ws / ls * ks - a1 * (ts / (ls * Ws) - a2 * Ws / Ds) * Vs := by
  subst ea2 ea1
  field_simp
  ring

/-- With λ = a₁W/d₀ and τ = βW²/d₀ + a₂λW²/D, the expression a₁[τ/(λW) − a₂W/D] for the kinetic coefficient equals the prescribed β. -/
theorem chosen_parameters_reproduce_kinetic_coefficient (Ws Ds bs ds a1 a2 lsol tsol : ℝ) (hWs : 0 < Ws) (hDs : 0 < Ds) (hbs : 0 < bs)
    (hds : 0 < ds) (ea1 : a1 = 5 * √2 / 8) (ea2 : a2 = 47 / 75) (elsol : lsol = a1 * Ws / ds)
    (etsol : tsol = bs * Ws ^ 2 / ds + a2 * lsol * Ws ^ 2 / Ds) :
    a1 * (tsol / (lsol * Ws) - a2 * Ws / Ds) = bs := by
  subst etsol elsol ea2 ea1
  field_simp
  ring

end ThinInterfaceRelationsOfTheKarma
